import Mathlib

/-!
# Hexagonal warping of the surface Dirac cone of Bi₂Te₃ and Bi₂Se₃

Independent surface electrons with time-reversal and C3v symmetry are modelled by H = v(kx σy − ky σx) + lam·k³cos(3·th) σz, to third order in the wave vector and without isotropic corrections. Here k and th are the magnitude and polar angle of the wave vector (kx, ky), v > 0 is ħ times the Dirac velocity, and lam > 0 is the warping coefficient. The upper branch has energy En and out-of-plane spin ⟨σz⟩ = lam·k³cos(3·th)/En.

With q = k/√(v/lam), the constant-energy contours are level curves of G = (q² + q⁶cos²(3·th))/2. Their curvature is N/|∇G|³, with N = M₁₁G₂² − 2M₁₂G₁G₂ + M₂₂G₁², where Gᵢ and Mᵢⱼ are the radial (1) and angular (2) components of the gradient and Hessian of G. The abbreviations are Aa = q⁴cos²(3·th), Bb = q⁴sin²(3·th) and Wp = q⁴cos(3·th)sin(3·th).
-/

open Real

namespace HexagonalWarpingOfTheSurfaceDirac

/-- For q > 0, the angular component of the gradient of G, G₂ = (1/q) ∂G/∂th, equals −3·q·Wp. -/
theorem angular_gradient_of_contour_function (th q Wp : ℝ) (hq : 0 < q) (eWp : Wp = q ^ 4 * cos (3 * th) * sin (3 * th)) :
    deriv (fun th ↦ (q ^ 2 + q ^ 6 * (cos (3 * th)) ^ 2) / 2) th / q = (-3) * q * Wp := by
  subst eWp
  have hder : HasDerivAt (fun th ↦ (q ^ 2 + q ^ 6 * (cos (3 * th)) ^ 2) / 2) _ th :=
    (((((hasDerivAt_id' _).const_mul 3).cos.fun_pow 2).const_mul (q ^ 6)).const_add (q ^ 2)).div_const 2
  rw [hder.deriv]
  field_simp
  ring

/-- For positive Aa and Bb, the sum of the three terms of the curvature numerator N/q², written in Aa and Bb, rearranges to (1 − 6·Aa)(1 + 3·Aa)² + 9·Bb·(1 − 3·Aa − 6·Aa²). -/
theorem curvature_numerator_collected_form (Aa Bb : ℝ) (hAa : 0 < Aa) (hBb : 0 < Bb) :
    9 * Aa * Bb * (1 + 15 * Aa) - 90 * Aa * Bb * (1 + 3 * Aa) + (1 - 6 * Aa + 9 * Bb) * (1 + 3 * Aa) ^ 2 = (1 - 6 * Aa) * (1 + 3 * Aa) ^ 2 + 9 * Bb * (1 - 3 * Aa - 6 * Aa ^ 2) := by
  ring

/-- For k > 0 and the upper-branch energy En = √(v²k² + lam²k⁶cos²(3·th)), the square of the out-of-plane spin lam·k³cos(3·th)/En equals 1 − v²k²/En². -/
theorem out_of_plane_spin_squared (th v lam k En : ℝ) (hv : 0 < v) (hlam : 0 < lam) (hk : 0 < k) (hne : En ≠ 0)
    (hne1 : En ^ 2 ≠ 0) (eEn : En = √(v ^ 2 * k ^ 2 + lam ^ 2 * k ^ 6 * (cos (3 * th)) ^ 2)) :
    (lam * k ^ 3 * cos (3 * th) / En) ^ 2 = 1 - v ^ 2 * k ^ 2 / En ^ 2 := by
  subst eEn
  field_simp
  rw [Real.sq_sqrt (by positivity)]
  ring

end HexagonalWarpingOfTheSurfaceDirac
